import Mathlib

/-!
# Replacing a package substrate node by a mesh of thermal conductances, with and without the ambient branch

A package substrate is one isothermal, source-free node in steady state. Constant positive thermal conductances g1, …, g5 join it to five isothermal terminals: die, solder balls, lid foot, board and ambient air. The terminal temperatures t1, …, t5 are measured from a common zero and taken positive. Each branch carries its conductance times its temperature difference, so heat balance makes the substrate temperature the conductance-weighted mean of the terminal temperatures. This star is replaced by a mesh of direct links between terminals. A wrong attempt omits the ambient branch, which insulates the substrate from the air.

The die supplies the heat flow p > 0, while balls, lid foot and board are held at rises θ₂, θ₃, θ₄ above ambient. The abbreviations hh = g2+g3+g4 and bb = g2·θ₂+g3·θ₃+g4·θ₄ are both positive.
-/

open Real

namespace ReplacingAPackageSubstrateNodeBy

/-- With the substrate temperature taken as the weighted mean over the four solid terminals only, the heat flow from the die equals the sum of the flows through direct links to terminals j = 2, 3, 4, with conductances g1·gj/(g1+g2+g3+g4). -/
theorem die_flow_as_mesh_without_ambient (g1 g2 g3 g4 t1 t2 t3 t4 : ℝ) (hg1 : 0 < g1) (hg2 : 0 < g2) (hg3 : 0 < g3) (hg4 : 0 < g4)
    (ht1 : 0 < t1) (ht2 : 0 < t2) (ht3 : 0 < t3) (ht4 : 0 < t4) :
    g1 * (t1 - (g1 * t1 + g2 * t2 + g3 * t3 + g4 * t4) / (g1 + g2 + g3 + g4)) = (g1 * g2 * (t1 - t2) + g1 * g3 * (t1 - t3) + g1 * g4 * (t1 - t4)) / (g1 + g2 + g3 + g4) := by
  field_simp
  ring

/-- The die rise θ₁ = p/g1 + (p+bb)/hh satisfies g1/(g1+hh)·(hh·θ₁ − bb) = p, the die equation of the mesh that omits the ambient branch. -/
theorem die_rise_solves_mesh_equation_without_ambient (g1 p bb hh : ℝ) (hg1 : 0 < g1) (hp : 0 < p) (hbb : 0 < bb) (hhh : 0 < hh) :
    g1 / (g1 + hh) * (hh * (p / g1 + (p + bb) / hh) - bb) = p := by
  field_simp
  ring

/-- With the substrate temperature taken as the weighted mean over all five terminals, the heat flow from the die equals the sum of the flows through direct links to terminals j = 2, …, 5, with conductances g1·gj/(g1+g2+g3+g4+g5). -/
theorem die_flow_as_mesh_with_ambient (g1 g2 g3 g4 g5 t1 t2 t3 t4 t5 : ℝ) (hg1 : 0 < g1) (hg2 : 0 < g2) (hg3 : 0 < g3)
    (hg4 : 0 < g4) (hg5 : 0 < g5) (ht1 : 0 < t1) (ht2 : 0 < t2) (ht3 : 0 < t3) (ht4 : 0 < t4)
    (ht5 : 0 < t5) :
    g1 * (t1 - (g1 * t1 + g2 * t2 + g3 * t3 + g4 * t4 + g5 * t5) / (g1 + g2 + g3 + g4 + g5)) = (g1 * g2 * (t1 - t2) + g1 * g3 * (t1 - t3) + g1 * g4 * (t1 - t4) + g1 * g5 * (t1 - t5)) / (g1 + g2 + g3 + g4 + g5) := by
  field_simp
  ring

/-- In the five-branch star, minus the derivative of the die's heat flow with respect to the solder-ball temperature t2, at fixed other terminal temperatures, equals the link conductance g1·g2/(g1+g2+g3+g4+g5). -/
theorem die_to_balls_link_from_flow_derivative (g1 g2 g3 g4 g5 t1 t2 t3 t4 t5 : ℝ) (hg1 : 0 < g1) (hg2 : 0 < g2) (hg3 : 0 < g3)
    (hg4 : 0 < g4) (hg5 : 0 < g5) (ht1 : 0 < t1) (ht2 : 0 < t2) (ht3 : 0 < t3) (ht4 : 0 < t4)
    (ht5 : 0 < t5) :
    -deriv (fun t2 ↦ g1 * (t1 - (g1 * t1 + g2 * t2 + g3 * t3 + g4 * t4 + g5 * t5) / (g1 + g2 + g3 + g4 + g5))) t2 = g1 * g2 / (g1 + g2 + g3 + g4 + g5) := by
  have hder : HasDerivAt (fun t2 ↦ g1 * (t1 - (g1 * t1 + g2 * t2 + g3 * t3 + g4 * t4 + g5 * t5) / (g1 + g2 + g3 + g4 + g5))) _ t2 :=
    ((((((((hasDerivAt_id' _).const_mul g2).const_add (g1 * t1)).add_const (g3 * t3)).add_const (g4 * t4)).add_const (g5 * t5)).div_const (g1 + g2 + g3 + g4 + g5)).const_sub t1).const_mul g1
  rw [hder.deriv]
  ring

/-- The die rise θ₁ = p/g1 + (p+bb)/(hh+g5) satisfies g1/(g1+hh+g5)·((hh+g5)·θ₁ − bb) = p, the die equation of the mesh that includes the ambient branch. -/
theorem die_rise_solves_mesh_equation_with_ambient (g1 g5 p bb hh : ℝ) (hg1 : 0 < g1) (hg5 : 0 < g5) (hp : 0 < p) (hbb : 0 < bb)
    (hhh : 0 < hh) :
    g1 / (g1 + hh + g5) * ((hh + g5) * (p / g1 + (p + bb) / (hh + g5)) - bb) = p := by
  field_simp
  ring

/-- The substrate rise (p+bb)/hh found without the ambient branch exceeds the correct rise (p+bb)/(hh+g5) by g5/hh times the correct rise. -/
theorem substrate_rise_error_from_omitting_ambient (g5 p bb hh : ℝ) (hg5 : 0 < g5) (hp : 0 < p) (hbb : 0 < bb) (hhh : 0 < hh) :
    (p + bb) / hh - (p + bb) / (hh + g5) = g5 / hh * (p + bb) / (hh + g5) := by
  field_simp
  ring

end ReplacingAPackageSubstrateNodeBy
